import Mathlib

/-!
# Collision kinematics in the hard-cube model of gas–surface trapping

In the hard-cube model, a molecule of mass ms enters a flat-bottomed attractive well at a surface and makes one elastic collision with a cube of mass Ms moving along the surface normal. The mass ratio is mus = ms/Ms. Velocities are normal components, positive outwards, towards the gas. The molecule approaches with speed us > 0 inside the well, so its velocity is −us; the cube's velocity before the collision is Vs. The molecule's velocity afterwards is taken as a premise: vs = 2(us + Vs)/(1 + mus) − us. An elastic collision reverses the relative velocity, so the cube leaves with velocity vs − us − Vs. The escape speed ws > 0 is the speed at which ms·ws²/2 equals the well depth; the molecule counts as trapped if vs < ws.
-/

open Real

namespace CollisionKinematicsInTheHardCube

/-- With outgoing velocities vs for the molecule and vs − us − Vs for the cube, the total normal momentum after the collision equals its initial value −ms·us + Ms·Vs. -/
theorem collision_conserves_momentum (ms Ms us Vs mus vs : ℝ) (hms : 0 < ms) (hMs : 0 < Ms) (hus : 0 < us)
    (emus : mus = ms / Ms) (evs : vs = 2 * (us + Vs) / (1 + mus) - us) :
    ms * vs + Ms * (vs - us - Vs) = (-ms) * us + Ms * Vs := by
  subst evs emus
  field_simp
  ring

/-- With outgoing velocities vs for the molecule and vs − us − Vs for the cube, twice the total kinetic energy of normal motion after the collision equals its initial value ms·us² + Ms·Vs². -/
theorem collision_conserves_kinetic_energy (ms Ms us Vs mus vs : ℝ) (hms : 0 < ms) (hMs : 0 < Ms) (hus : 0 < us)
    (emus : mus = ms / Ms) (evs : vs = 2 * (us + Vs) / (1 + mus) - us) :
    ms * vs ^ 2 + Ms * (vs - us - Vs) ^ 2 = ms * us ^ 2 + Ms * Vs ^ 2 := by
  subst evs emus
  field_simp
  ring

/-- If the cube has the critical velocity ((1 + mus)·ws − (1 − mus)·us)/2 before the collision, the molecule rebounds with exactly the escape speed ws. -/
theorem rebound_at_critical_cube_velocity_equals_escape_speed (ms Ms us ws mus : ℝ) (hms : 0 < ms) (hMs : 0 < Ms) (hus : 0 < us) (hws : 0 < ws)
    (emus : mus = ms / Ms) :
    2 * (us + ((1 + mus) * ws - (1 - mus) * us) / 2) / (1 + ms / Ms) - us = ws := by
  subst emus
  field_simp
  ring

/-- The change in the molecule's kinetic energy in one collision, ms·(vs² − us²)/2, equals 2·ms·(us + Vs)(Vs − mus·us)/(1 + mus)². -/
theorem molecule_energy_change_in_one_collision (ms Ms us Vs mus vs : ℝ) (hms : 0 < ms) (hMs : 0 < Ms) (hus : 0 < us)
    (emus : mus = ms / Ms) (evs : vs = 2 * (us + Vs) / (1 + mus) - us) :
    ms * (vs ^ 2 - us ^ 2) / 2 = 2 * ms * (us + Vs) * (Vs - mus * us) / (1 + mus) ^ 2 := by
  subst evs emus
  field_simp
  ring

end CollisionKinematicsInTheHardCube
